import Mathlib

/-!
# Electron transfer and resistance change in a stressed many-valley bar

A bar of a cubic semiconductor lies along [100] and carries a uniaxial stress x along its length, positive for tension. Its nondegenerate electrons occupy three pairs of valleys, one pair on each cube axis, which are equivalent without stress. The axial strain is sa·x and each lateral strain is sb·x, where sa and sb are the compliances s₁₁ and s₁₂. The constant g is Ξᵤ/(k_B·T), with Ξᵤ the uniaxial deformation potential, k_B the Boltzmann constant and T the temperature. For the resistance, the number of electrons in the bar is conserved, and the inverse mobility along the bar, relative to its unstressed value, is taken as 1 + p·x. The constants g, sa, sb and p are assumed positive, so the bar widens under tension and its inverse mobility rises.
-/

open Real

namespace ElectronTransferAndResistanceChangeIn

/-- At zero stress, the fraction of electrons in the valley pair on the stress axis has the derivative −2g(sa − sb)/9 with respect to the stress. -/
theorem deriv_axial_valley_population_at_zero_stress (g sa sb : ℝ) (hg : 0 < g) (hsa : 0 < sa) (hsb : 0 < sb) :
    deriv (fun x ↦ exp ((-g) * sa * x) / (exp ((-g) * sa * x) + 2 * exp ((-g) * sb * x))) 0 = (-2) * g * (sa - sb) / 9 := by
  have hder : HasDerivAt (fun x ↦ exp ((-g) * sa * x) / (exp ((-g) * sa * x) + 2 * exp ((-g) * sb * x))) _ 0 :=
    ((hasDerivAt_id' _).const_mul ((-g) * sa)).exp.fun_div (((hasDerivAt_id' _).const_mul ((-g) * sa)).exp.fun_add (((hasDerivAt_id' _).const_mul ((-g) * sb)).exp.const_mul 2)) (by positivity)
  rw [hder.deriv]
  field_simp
  ring

/-- At zero stress, the resistance of the bar relative to its unstressed value has the derivative p + 2sa with respect to the stress. -/
theorem deriv_relative_resistance_at_zero_stress (sa sb p : ℝ) (hsa : 0 < sa) (hsb : 0 < sb) (hp : 0 < p) (hne : (1 + sb * 0) ^ 2 ≠ 0) :
    deriv (fun x ↦ (1 + sa * x) / (1 + sb * x) ^ 2 * (1 + sa * x) * (1 + sb * x) ^ 2 * (1 + p * x)) 0 = p + 2 * sa := by
  have hder : HasDerivAt (fun x ↦ (1 + sa * x) / (1 + sb * x) ^ 2 * (1 + sa * x) * (1 + sb * x) ^ 2 * (1 + p * x)) _ 0 :=
    ((((((hasDerivAt_id' _).const_mul sa).const_add 1).fun_div ((((hasDerivAt_id' _).const_mul sb).const_add 1).fun_pow 2) (by positivity)).fun_mul (((hasDerivAt_id' _).const_mul sa).const_add 1)).fun_mul ((((hasDerivAt_id' _).const_mul sb).const_add 1).fun_pow 2)).fun_mul (((hasDerivAt_id' _).const_mul p).const_add 1)
  rw [hder.deriv]
  ring

end ElectronTransferAndResistanceChangeIn
